import Mathlib

/-!
# Side heat losses and the Ettingshausen error in a Hall measurement

A Hall bar with perfectly heat-sunk ends carries a steady current density J in a perpendicular field B at temperature T. The transverse heat flux x = TNBJ (N the Nernst coefficient) creates a temperature difference across the width, whose Ettingshausen voltage survives averaging over current and field reversal. Here k is the thermal conductivity, g the heat-exchange coefficient of the side, top and bottom faces, a half the bar's width, and z the transverse position measured from the centre. The temperature change θ(z), taken as uniform across the thickness d, is assumed to obey θ″ = q²θ, where q = √(2g/(kd)) is an inverse decay length, with the side-face condition x − kθ′(a) = gθ(a). The theorems use the odd profile θ(z) = x sinh(qz)/(kq cosh(qa) + g sinh(qa)) and take x, k, g, a and q as positive real numbers.
-/

open Real

namespace SideHeatLossesAndTheEttingshausen

/-- The profile θ satisfies x − kθ′(a) = gθ(a): at the side face, the driven heat flux minus the flux conducted back equals the flux lost to the surroundings. -/
theorem temperature_profile_satisfies_side_boundary_condition (x k g a q : ℝ) (hx : 0 < x) (hk : 0 < k) (hg : 0 < g) (ha : 0 < a) (hq : 0 < q) :
    x - k * deriv (fun z ↦ x * sinh (q * z) / (k * q * cosh (q * a) + g * sinh (q * a))) a = g * (x * sinh (q * a) / (k * q * cosh (q * a) + g * sinh (q * a))) := by
  have hder : HasDerivAt (fun z ↦ x * sinh (q * z) / (k * q * cosh (q * a) + g * sinh (q * a))) _ a :=
    (((hasDerivAt_id' _).const_mul q).sinh.const_mul x).div_const (k * q * cosh (q * a) + g * sinh (q * a))
  rw [hder.deriv]
  field_simp
  ring

/-- The edge temperature change θ(a), divided by its value xa/k without heat losses, equals tanh u/(u + b tanh u), where u = qa and b = ga/k. -/
theorem ettingshausen_side_loss_factor_eq (x k g a q : ℝ) (hx : 0 < x) (hk : 0 < k) (hg : 0 < g) (ha : 0 < a) (hq : 0 < q) :
    k * (x * sinh (q * a) / (k * q * cosh (q * a) + g * sinh (q * a))) / (x * a) = tanh (q * a) / (q * a + g * a / k * tanh (q * a)) := by
  rw [Real.tanh_eq_sinh_div_cosh]
  field_simp

end SideHeatLossesAndTheEttingshausen
